import Mathlib

/-!
# Sheet thickness and fin height inferred from gate capacitance

A transistor with n fins (thickness t, gated height H) is compared with one of N stacked sheets (width W, thickness T) and a reference with sheets of width B. Fins are gated on both sides and the top, sheets on all four faces. Every gated face has the same capacitance per area, without edge or parasitic contributions.

The gate capacitances per length are x (sheets of width W), y (reference) and z (fins). They give the sheet thickness fT = (W − B)x/(x − y) − W and the fin height N(W − B)z/(n(x − y)) − t/2. Errors of x and y are u and v. For independent capacitance errors of equal variance, sums of squared derivatives, times that variance, are first-order variances.

The symbol d is an outward shift of the gated faces or, for capacitances, a common offset. Finally, a = W + T and b = B + T.
-/

open Real

namespace SheetThicknessAndFinHeightInferred

/-- When all four faces of a sheet's cross-section move outward by d, the derivative of its area with respect to d at d = 0 is the gated perimeter 2(W + T). -/
theorem sheet_area_derivative_eq_gated_perimeter (W T : ℝ) (hW : 0 < W) (hT : 0 < T) :
    deriv (fun d ↦ (W + 2 * d) * (T + 2 * d)) 0 = 2 * (W + T) := by
  have hder : HasDerivAt (fun d ↦ (W + 2 * d) * (T + 2 * d)) _ 0 :=
    (((hasDerivAt_id' _).const_mul 2).const_add W).fun_mul (((hasDerivAt_id' _).const_mul 2).const_add T)
  rw [hder.deriv]
  ring

/-- When the two side walls and the top of a fin move outward by d and the base stays in place, the derivative of the cross-sectional area with respect to d at d = 0 is the gated perimeter 2H + t. -/
theorem fin_area_derivative_eq_gated_perimeter (t H : ℝ) (ht : 0 < t) (hH : 0 < H) :
    deriv (fun d ↦ (t + 2 * d) * (H + d)) 0 = 2 * H + t := by
  have hder : HasDerivAt (fun d ↦ (t + 2 * d) * (H + d)) _ 0 :=
    (((hasDerivAt_id' _).const_mul 2).const_add t).fun_mul ((hasDerivAt_id' _).const_add H)
  rw [hder.deriv]
  ring

/-- The squared derivatives of the inferred sheet thickness with respect to the sheet capacitances x and y add up to (W − B)²(x² + y²)/(x − y)⁴. -/
theorem sheet_thickness_sum_sq_derivatives (W B x y : ℝ) (hW : 0 < W) (hB : 0 < B) (hx : 0 < x) (hy : 0 < y) (hne : x - y ≠ 0)
    (hne1 : (x - y) ^ 4 ≠ 0) :
    (deriv (fun x ↦ (W - B) * x / (x - y) - W) x) ^ 2 + (deriv (fun y ↦ (W - B) * x / (x - y) - W) y) ^ 2 = (W - B) ^ 2 * (x ^ 2 + y ^ 2) / (x - y) ^ 4 := by
  have hder1 : HasDerivAt (fun x ↦ (W - B) * x / (x - y) - W) _ x :=
    (((hasDerivAt_id' _).const_mul (W - B)).fun_div ((hasDerivAt_id' _).sub_const y) hne).sub_const W
  have hder2 : HasDerivAt (fun y ↦ (W - B) * x / (x - y) - W) _ y :=
    ((hasDerivAt_const _ ((W - B) * x)).fun_div ((hasDerivAt_id' _).const_sub x) hne).sub_const W
  rw [hder1.deriv, hder2.deriv]
  field_simp
  ring

/-- The squared derivatives of the inferred fin height with respect to the three capacitances x, y and z add up to (N(W − B)/(n(x − y)))² (1 + 2z²/(x − y)²). -/
theorem fin_height_sum_sq_derivatives (N n W B t x y z : ℝ) (hN : 0 < N) (hn : 0 < n) (hW : 0 < W) (hB : 0 < B) (ht : 0 < t)
    (hx : 0 < x) (hy : 0 < y) (hz : 0 < z) (hne : n * (x - y) ≠ 0) (hne1 : (x - y) ^ 2 ≠ 0) :
    (deriv (fun x ↦ N * (W - B) * z / (n * (x - y)) - t / 2) x) ^ 2 + (deriv (fun y ↦ N * (W - B) * z / (n * (x - y)) - t / 2) y) ^ 2 + (deriv (fun z ↦ N * (W - B) * z / (n * (x - y)) - t / 2) z) ^ 2 = (N * (W - B) / (n * (x - y))) ^ 2 * (1 + 2 * z ^ 2 / (x - y) ^ 2) := by
  have hder1 : HasDerivAt (fun x ↦ N * (W - B) * z / (n * (x - y)) - t / 2) _ x :=
    ((hasDerivAt_const _ (N * (W - B) * z)).fun_div (((hasDerivAt_id' _).sub_const y).const_mul n) hne).sub_const (t / 2)
  have hder2 : HasDerivAt (fun y ↦ N * (W - B) * z / (n * (x - y)) - t / 2) _ y :=
    ((hasDerivAt_const _ (N * (W - B) * z)).fun_div (((hasDerivAt_id' _).const_sub x).const_mul n) hne).sub_const (t / 2)
  have hder3 : HasDerivAt (fun z ↦ N * (W - B) * z / (n * (x - y)) - t / 2) _ z :=
    (((hasDerivAt_id' _).const_mul (N * (W - B))).div_const (n * (x - y))).sub_const (t / 2)
  rw [hder1.deriv, hder2.deriv, hder3.deriv]
  grind

/-- The derivatives of the inferred sheet thickness and fin height are multiplied for x and for y, and the two products add up to N(W − B)²z(x + y)/(n(x − y)⁴). -/
theorem thickness_height_sum_derivative_products (N n W B t x y z : ℝ) (hN : 0 < N) (hn : 0 < n) (hW : 0 < W) (hB : 0 < B) (ht : 0 < t)
    (hx : 0 < x) (hy : 0 < y) (hz : 0 < z) (hne : x - y ≠ 0) (hne1 : n * (x - y) ≠ 0)
    (hne2 : n * (x - y) ^ 4 ≠ 0) :
    deriv (fun x ↦ (W - B) * x / (x - y) - W) x * deriv (fun x ↦ N * (W - B) * z / (n * (x - y)) - t / 2) x + deriv (fun y ↦ (W - B) * x / (x - y) - W) y * deriv (fun y ↦ N * (W - B) * z / (n * (x - y)) - t / 2) y = N * (W - B) ^ 2 * z * (x + y) / (n * (x - y) ^ 4) := by
  have hder1 : HasDerivAt (fun x ↦ (W - B) * x / (x - y) - W) _ x :=
    (((hasDerivAt_id' _).const_mul (W - B)).fun_div ((hasDerivAt_id' _).sub_const y) hne).sub_const W
  have hder2 : HasDerivAt (fun x ↦ N * (W - B) * z / (n * (x - y)) - t / 2) _ x :=
    ((hasDerivAt_const _ (N * (W - B) * z)).fun_div (((hasDerivAt_id' _).sub_const y).const_mul n) hne1).sub_const (t / 2)
  have hder3 : HasDerivAt (fun y ↦ (W - B) * x / (x - y) - W) _ y :=
    ((hasDerivAt_const _ ((W - B) * x)).fun_div ((hasDerivAt_id' _).const_sub x) hne).sub_const W
  have hder4 : HasDerivAt (fun y ↦ N * (W - B) * z / (n * (x - y)) - t / 2) _ y :=
    ((hasDerivAt_const _ (N * (W - B) * z)).fun_div (((hasDerivAt_id' _).const_sub x).const_mul n) hne1).sub_const (t / 2)
  rw [hder1.deriv, hder2.deriv, hder3.deriv, hder4.deriv]
  field_simp
  ring

/-- The height that the fins would have to gain for equal gated perimeters of the two layouts is N(W − B)(x − z)/(n(x − y)). Its squared derivatives with respect to x, y and z add up to (N(W − B)/n)² ((z − y)² + (x − z)² + (x − y)²)/(x − y)⁴. -/
theorem equal_width_height_gap_sum_sq_derivatives (N n W B x y z : ℝ) (hN : 0 < N) (hn : 0 < n) (hW : 0 < W) (hB : 0 < B) (hx : 0 < x)
    (hy : 0 < y) (hz : 0 < z) (hne : n * (x - y) ≠ 0) (hne1 : (x - y) ^ 4 ≠ 0) :
    (deriv (fun x ↦ N * (W - B) * (x - z) / (n * (x - y))) x) ^ 2 + (deriv (fun y ↦ N * (W - B) * (x - z) / (n * (x - y))) y) ^ 2 + (deriv (fun z ↦ N * (W - B) * (x - z) / (n * (x - y))) z) ^ 2 = (N * (W - B) / n) ^ 2 * ((z - y) ^ 2 + (x - z) ^ 2 + (x - y) ^ 2) / (x - y) ^ 4 := by
  have hder1 : HasDerivAt (fun x ↦ N * (W - B) * (x - z) / (n * (x - y))) _ x :=
    (((hasDerivAt_id' _).sub_const z).const_mul (N * (W - B))).fun_div (((hasDerivAt_id' _).sub_const y).const_mul n) hne
  have hder2 : HasDerivAt (fun y ↦ N * (W - B) * (x - z) / (n * (x - y))) _ y :=
    (hasDerivAt_const _ (N * (W - B) * (x - z))).fun_div (((hasDerivAt_id' _).const_sub x).const_mul n) hne
  have hder3 : HasDerivAt (fun z ↦ N * (W - B) * (x - z) / (n * (x - y))) _ z :=
    (((hasDerivAt_id' _).const_sub x).const_mul (N * (W - B))).div_const (n * (x - y))
  rw [hder1.deriv, hder2.deriv, hder3.deriv]
  field_simp
  ring

/-- If the sheet capacitances are recorded as x + u and y + v with positive errors u and v, the inferred thickness changes by exactly (fT + W)(u/x − ε)/(1 + ε), where ε = (u − v)/(x − y). -/
theorem sheet_thickness_error_exact (W B x y u v fT : ℝ) (hW : 0 < W) (hB : 0 < B) (hx : 0 < x) (hy : 0 < y) (hu : 0 < u)
    (hv : 0 < v) (hne : x - y ≠ 0) (hne1 : x + u - (y + v) ≠ 0)
    (hne2 : 1 + (u - v) / (x - y) ≠ 0) (efT : fT = (W - B) * x / (x - y) - W) :
    (W - B) * (x + u) / (x + u - (y + v)) - W - fT = (fT + W) * (u / x - (u - v) / (x - y)) / (1 + (u - v) / (x - y)) := by
  subst efT
  grind

/-- A common positive offset d in both sheet capacitances changes the inferred sheet thickness by (W − B)d/(x − y). -/
theorem sheet_thickness_shift_of_common_offset (W B x y d fT : ℝ) (hW : 0 < W) (hB : 0 < B) (hx : 0 < x) (hy : 0 < y) (hd : 0 < d)
    (hne : x - y ≠ 0) (hne1 : x + d - (y + d) ≠ 0) (efT : fT = (W - B) * x / (x - y) - W) :
    (W - B) * (x + d) / (x + d - (y + d)) - W - fT = (W - B) * d / (x - y) := by
  subst efT
  ring

/-- The derivative of (a² + b²)/(a − b)² with respect to b, the sum of width and thickness of a reference sheet, is 2a(a + b)/(a − b)³. -/
theorem thickness_error_factor_derivative_reference_width (a b : ℝ) (ha : 0 < a) (hb : 0 < b) (hne : (a - b) ^ 2 ≠ 0) (hne1 : (a - b) ^ 3 ≠ 0) :
    deriv (fun b ↦ (a ^ 2 + b ^ 2) / (a - b) ^ 2) b = 2 * a * (a + b) / (a - b) ^ 3 := by
  have hder : HasDerivAt (fun b ↦ (a ^ 2 + b ^ 2) / (a - b) ^ 2) _ b :=
    (((hasDerivAt_id' _).fun_pow 2).const_add (a ^ 2)).fun_div (((hasDerivAt_id' _).const_sub a).fun_pow 2) hne
  rw [hder.deriv]
  grind

end SheetThicknessAndFinHeightInferred
